import Mathlib

/-!
# Run-to-run EWMA control of film thickness under constant drift

A PECVD chamber deposits one film per run. In run number ns the thickness is modelled as yrun = As + Bs·urun + ds·ns, where As is the intercept, Bs the process gain, ds the thickness drift per run, and urun the departure of the RF power from nominal. The gauge reads yrun + eps, with gauge error eps. The controller has target thickness Ts, fixed gain estimate bs and current intercept estimate av, and sets urun = (Ts − av)/bs. It updates the intercept estimate by an exponentially weighted moving average (EWMA) with weight ws: anext = ws·(yrun + eps − bs·urun) + (1 − ws)·av. The next run has power departure unext = (Ts − anext)/bs and thickness ynext. The loop gain is g = ws·Bs/bs. As, Bs, bs, ds, ws, Ts and av are taken to be positive.
-/

open Real

namespace RunToRunEwmaControlOf

/-- From one run to the next, the power changes by −ws/bs times the measured deviation from target, yrun + eps − Ts. -/
theorem power_change_proportional_to_measured_deviation (As Bs bs ds ws Ts av eps ns urun yrun anext unext : ℝ) (hAs : 0 < As) (hBs : 0 < Bs)
    (hbs : 0 < bs) (hds : 0 < ds) (hws : 0 < ws) (hTs : 0 < Ts) (hav : 0 < av)
    (eurun : urun = (Ts - av) / bs) (eyrun : yrun = As + Bs * urun + ds * ns)
    (eanext : anext = ws * (yrun + eps - bs * urun) + (1 - ws) * av)
    (eunext : unext = (Ts - anext) / bs) :
    unext - urun = (-ws) * (yrun + eps - Ts) / bs := by
  subst eunext eanext eyrun eurun
  field_simp
  ring

/-- The true deviation from target in the next run equals (1 − g) times the present true deviation, plus the drift ds, minus g times the gauge error eps, where g = ws·Bs/bs. -/
theorem thickness_deviation_recursion (As Bs bs ds ws Ts av eps ns urun yrun anext unext ynext : ℝ) (hAs : 0 < As)
    (hBs : 0 < Bs) (hbs : 0 < bs) (hds : 0 < ds) (hws : 0 < ws) (hTs : 0 < Ts) (hav : 0 < av)
    (eurun : urun = (Ts - av) / bs) (eyrun : yrun = As + Bs * urun + ds * ns)
    (eanext : anext = ws * (yrun + eps - bs * urun) + (1 - ws) * av)
    (eunext : unext = (Ts - anext) / bs) (eynext : ynext = As + Bs * unext + ds * (ns + 1)) :
    ynext - Ts = (1 - ws * Bs / bs) * (yrun - Ts) + ds - ws * Bs / bs * eps := by
  subst eynext eunext eanext eyrun eurun
  field_simp
  ring

/-- The offset ds·bs/(ws·Bs), that is ds/g, is a fixed point of the deviation recursion without gauge error: multiplying it by 1 − g and adding the drift ds returns the same offset. -/
theorem drift_offset_is_fixed_point (Bs bs ds ws : ℝ) (hBs : 0 < Bs) (hbs : 0 < bs) (hds : 0 < ds) (hws : 0 < ws) :
    (1 - ws * Bs / bs) * ds * bs / (ws * Bs) + ds = ds * bs / (ws * Bs) := by
  field_simp
  ring

end RunToRunEwmaControlOf
